import Mathlib

/-!
# Memory capacity of a single spin-torque oscillator amplitude

A vortex spin-torque oscillator with threshold current Ic and bias I₀ > Ic is driven by the current I₀+(I₀−Ic)u. Its relative amplitude deviation x obeys dx/dt = Γp(1+x)(u−2x−x²), where 1/(2Γp) is the amplitude relaxation time. The dynamics is linearized, with additive input-independent noise. Independent zero-mean inputs u of standard deviation sg are each held for a time T. One reading of x, with variance Vy, ends each interval; w times this reading estimates the input d steps earlier, and cd is the covariance of reading and input. Recall is the fraction of input variance removed by the best such estimate. With av = exp(−2ΓpT) and Sz = sg²/(4VN), where VN is the reading's noise variance, the signal-to-noise variance ratio is S = Sz(1−av)/(1+av). The recalls sum to the capacity S/(1+S); delays d ≥ 1 contribute the past-input capacity av²S/(1+S).
-/

open Real

namespace MemoryCapacityOfASingleSpin

/-- The right-hand side of the amplitude equation, divided by Γp, expands into the first-order terms u − 2x and the higher-order terms ux − 3x² − x³. -/
theorem amplitude_equation_expansion (x u : ℝ) :
    (1 + x) * (u - 2 * x - x ^ 2) = u - 2 * x + u * x - 3 * x ^ 2 - x ^ 3 := by
  ring

/-- For positive Vy and sg, the mean square error sg² − 2·w·cd + w²·Vy of the linear estimate equals sg² − cd²/Vy plus Vy·(w − cd/Vy)². -/
theorem mean_square_error_completed_square (Vy sg w cd : ℝ) (hVy : 0 < Vy) (hsg : 0 < sg) :
    sg ^ 2 - 2 * w * cd + w ^ 2 * Vy = sg ^ 2 - cd ^ 2 / Vy + Vy * (w - cd / Vy) ^ 2 := by
  field_simp
  ring

/-- For positive Sz and av and nonzero denominators, inserting S = Sz(1 − av)/(1 + av) into the past-input capacity av²·S/(1 + S) gives Sz·av²(1 − av)/(Sz + 1 − (Sz − 1)av). -/
theorem past_input_capacity_closed_form (Sz av : ℝ) (hSz : 0 < Sz) (hav : 0 < av) (hne : 1 + Sz * (1 - av) / (1 + av) ≠ 0)
    (hne1 : Sz + 1 - (Sz - 1) * av ≠ 0) :
    av ^ 2 * (Sz * (1 - av) / (1 + av)) / (1 + Sz * (1 - av) / (1 + av)) = Sz * av ^ 2 * (1 - av) / (Sz + 1 - (Sz - 1) * av) := by
  field_simp
  ring

/-- For positive Sz and av and a nonzero denominator, the derivative of the past-input capacity with respect to the decay factor av, at fixed Sz, is 2·Sz·av·q/(Sz + 1 − (Sz − 1)av)², where q = (Sz − 1)av² − (2Sz + 1)av + Sz + 1. -/
theorem past_input_capacity_derivative_in_decay_factor (Sz av : ℝ) (hSz : 0 < Sz) (hav : 0 < av) (hne : Sz + 1 - (Sz - 1) * av ≠ 0)
    (hne1 : (Sz + 1 - (Sz - 1) * av) ^ 2 ≠ 0) :
    deriv (fun av ↦ Sz * av ^ 2 * (1 - av) / (Sz + 1 - (Sz - 1) * av)) av = 2 * Sz * av * ((Sz - 1) * av ^ 2 - (2 * Sz + 1) * av + Sz + 1) / (Sz + 1 - (Sz - 1) * av) ^ 2 := by
  have hder : HasDerivAt (fun av ↦ Sz * av ^ 2 * (1 - av) / (Sz + 1 - (Sz - 1) * av)) _ av :=
    ((((hasDerivAt_id' _).fun_pow 2).const_mul Sz).fun_mul ((hasDerivAt_id' _).const_sub 1)).fun_div (((hasDerivAt_id' _).const_mul (Sz - 1)).const_sub (Sz + 1)) hne
  rw [hder.deriv]
  ring

end MemoryCapacityOfASingleSpin
